import Mathlib

/-!
# Tangents to the inversion charge in the charge-sheet MOSFET model

In the charge-sheet model of a long n-channel MOSFET (gradual channel, uniformly doped body, abrupt depletion layer), the inversion charge magnitude per area divided by the oxide capacitance per area Cox is q(ψ) = vg − ψ − g√ψ at surface potential ψ > 0. Here vg is the gate-to-body voltage minus the flat-band voltage, and g = √(2eεN)/Cox is the body-effect coefficient, with elementary charge e, body permittivity ε and acceptor density N. The drift current is proportional to the integral of q over ψ from source to drain, approximated by replacing q with a tangent.

The variables p and t are surface potentials. In the remainder theorem, p is the tangent point and t the evaluation point. In the drift theorem, t is the tangent point, p the mean of the source and drain surface potentials, and d their difference, drain minus source. All variables are positive.
-/

open Real

namespace TangentsToTheInversionChargeIn

/-- The derivative of the inversion charge q(p) with respect to the surface potential p is −(1 + g/(2√p)). -/
theorem inversion_charge_slope (p g vg : ℝ) (hp : 0 < p) (hg : 0 < g) (hvg : 0 < vg) :
    deriv (fun p ↦ vg - p - g * √p) p = -(1 + g / (2 * √p)) := by
  have hder : HasDerivAt (fun p ↦ vg - p - g * √p) _ p :=
    ((hasDerivAt_id' _).const_sub vg).fun_sub (((hasDerivAt_id' _).sqrt (by positivity)).const_mul g)
  rw [hder.deriv]
  ring

/-- At surface potential t, the inversion charge q(t) minus the value of its tangent taken at p equals g(√t − √p)²/(2√p). -/
theorem inversion_charge_tangent_remainder_eq_square (p g vg t : ℝ) (hp : 0 < p) (hg : 0 < g) (hvg : 0 < vg) (ht : 0 < t) :
    vg - t - g * √t - (vg - p - g * √p) + (1 + g / (2 * √p)) * (t - p) = g * (√t - √p) ^ 2 / (2 * √p) := by
  grind

/-- The drift term of the tangent taken at t is d times that tangent's value at the midpoint potential p. The negative of this term has derivative d·g·(t − p)/(4(√t)³) with respect to t. -/
theorem deriv_neg_tangent_drift_term_wrt_tangent_point (p g vg d t : ℝ) (hp : 0 < p) (hg : 0 < g) (hvg : 0 < vg) (hd : 0 < d) (ht : 0 < t) :
    deriv (fun t ↦ (-d) * (vg - t - g * √t - (1 + g / (2 * √t)) * (p - t))) t = d * g * (t - p) / (4 * (√t) ^ 3) := by
  have hder : HasDerivAt (fun t ↦ (-d) * (vg - t - g * √t - (1 + g / (2 * √t)) * (p - t))) _ t :=
    ((((hasDerivAt_id' _).const_sub vg).fun_sub (((hasDerivAt_id' _).sqrt (by positivity)).const_mul g)).fun_sub ((((hasDerivAt_const _ g).fun_div (((hasDerivAt_id' _).sqrt (by positivity)).const_mul 2) (by positivity)).const_add 1).fun_mul ((hasDerivAt_id' _).const_sub p))).const_mul (-d)
  rw [hder.deriv]
  ring

end TangentsToTheInversionChargeIn
